import Mathlib

/-!
# Algebraic and calculus steps toward the constant term of the electron gas ring energy

At high density, the ring (RPA) correlation energy per electron of unpolarized jellium at zero temperature is A ln r_s + B + o(1), with density parameter r_s. It is proportional to λ⁻² ∫∫ z³ Φ(λf/z²) dz du, where Φ(y) = y − ln(1 + y) and λ = 1/(πk_F a₀). Here f is the dimensionless Lindhard function of z = q/(2k_F) and u = ω/(qv_F), for wave number q and imaginary frequency iω; R(u) is its limit as z → 0.

The second-order weight g(z) = (2/π) ∫₀^∞ f² du enters B through S₁ = ∫₀¹ (g − g(0)) dz/z and S₂ = ∫₁^∞ g dz/z. The symbol jj is the index 1, 2, … of the series for g, S₁ and S₂, treated as a real number. In the long-wave part z < 1/2, t = 4z² and b = 4λR.
-/

open Real

namespace AlgebraicAndCalculusStepsTowardThe

/-- The four fractions that make up the coefficient of z^(2jj) in the series of g for z < 1 combine to 1/[(jj + 1)(2jj + 1)(2jj − 1)(2jj − 3)], for jj > 0 and nonzero denominators. -/
theorem weight_coefficient_small_z_common_denominator (jj : ℝ) (hjj : 0 < jj) (hne : 2 * jj - 1 ≠ 0) (hne1 : 2 * jj - 3 ≠ 0)
    (hne2 : (jj + 1) * (2 * jj + 1) * (2 * jj - 1) * (2 * jj - 3) ≠ 0) :
    ((-8) / (jj + 1) + 30 / (2 * jj + 1) - 20 / (2 * jj - 1) + 6 / (2 * jj - 3)) / 120 = 1 / ((jj + 1) * (2 * jj + 1) * (2 * jj - 1) * (2 * jj - 3)) := by
  grind

/-- The four fractions that make up the coefficient of z^(−2jj−1) in the series of g for z > 1 combine to 1/[(jj + 1)(jj + 2)(2jj − 1)(2jj + 1)], for jj > 0 and nonzero denominators. -/
theorem weight_coefficient_large_z_common_denominator (jj : ℝ) (hjj : 0 < jj) (hne : 2 * jj - 1 ≠ 0)
    (hne1 : (jj + 1) * (jj + 2) * (2 * jj - 1) * (2 * jj + 1) ≠ 0) :
    ((-2) / (jj + 2) + 10 / (jj + 1) + 4 / (2 * jj - 1) - 20 / (2 * jj + 1)) / 30 = 1 / ((jj + 1) * (jj + 2) * (2 * jj - 1) * (2 * jj + 1)) := by
  field_simp
  ring

/-- For positive t and b, the derivative of [bt − t² ln(1 + b/t) + b² ln(t + b)]/2 with respect to t equals b − t ln(1 + b/t), the integrand of the long-wave part of the ring energy. -/
theorem long_wave_integrand_antiderivative (t b : ℝ) (ht : 0 < t) (hb : 0 < b) :
    deriv (fun t ↦ (b * t - t ^ 2 * log (1 + b / t) + b ^ 2 * log (t + b)) / 2) t = b - t * log (1 + b / t) := by
  have hder : HasDerivAt (fun t ↦ (b * t - t ^ 2 * log (1 + b / t) + b ^ 2 * log (t + b)) / 2) _ t :=
    ((((hasDerivAt_id' _).const_mul b).fun_sub (((hasDerivAt_id' _).fun_pow 2).fun_mul ((((hasDerivAt_const _ b).fun_div (hasDerivAt_id' _) (by positivity)).const_add 1).log (by positivity)))).fun_add ((((hasDerivAt_id' _).add_const b).log (by positivity)).const_mul (b ^ 2))).div_const 2
  rw [hder.deriv]
  field_simp
  ring

/-- The term 1/[2jj(jj + 1)(2jj + 1)(2jj − 1)(2jj − 3)] of the series for S₁ equals the stated sum of five partial fractions, for jj > 0 and nonzero denominators. -/
theorem s1_term_partial_fractions (jj : ℝ) (hjj : 0 < jj)
    (hne : 2 * jj * (jj + 1) * (2 * jj + 1) * (2 * jj - 1) * (2 * jj - 3) ≠ 0)
    (hne1 : 6 * (2 * jj - 1) ≠ 0) (hne2 : 60 * (2 * jj - 3) ≠ 0) :
    1 / (2 * jj * (jj + 1) * (2 * jj + 1) * (2 * jj - 1) * (2 * jj - 3)) = 1 / (15 * (2 * jj + 2)) - 1 / (4 * (2 * jj + 1)) + 1 / (6 * jj) - 1 / (6 * (2 * jj - 1)) + 1 / (60 * (2 * jj - 3)) := by
  grind

/-- The term 1/[(jj + 1)(jj + 2)(2jj − 1)(2jj + 1)²] of the series for S₂ equals the stated sum of five partial fractions, for jj > 0 and nonzero denominators. -/
theorem s2_term_partial_fractions (jj : ℝ) (hjj : 0 < jj) (hne : (jj + 1) * (jj + 2) * (2 * jj - 1) * (2 * jj + 1) ^ 2 ≠ 0)
    (hne1 : 15 * (2 * jj - 1) ≠ 0) :
    1 / ((jj + 1) * (jj + 2) * (2 * jj - 1) * (2 * jj + 1) ^ 2) = 2 / (45 * (2 * jj + 4)) - 2 / (3 * (2 * jj + 2)) + 5 / (9 * (2 * jj + 1)) + 1 / (15 * (2 * jj - 1)) - 2 / (3 * (2 * jj + 1) ^ 2) := by
  grind

end AlgebraicAndCalculusStepsTowardThe
